import Mathlib

/-!
# Exchange energy density of the uniform electron gas

Consider a spin-unpolarized uniform electron gas with Coulomb interaction, in Hartree atomic units. The symbol k is the Fermi wavenumber, and the electron density is n = k³/(3π²). The symbol x = k·s is the dimensionless separation of two points a distance s apart. The spherical Bessel functions are j₀(x) = sin x/x and j₁(x) = sin x/x² − cos x/x.

The spin-summed density matrix is 3n·j₁(x)/x, so the Fock exchange energy per volume is eₓ = −(9πn²/k²)·I, where I is the integral of j₁(x)²/x from 0 to ∞. The derivative of j₀² + j₁², together with the fall of this sum from 1 at x → 0 to 0 at infinity, gives I = 1/4. The theorems establish the derivative identity and the final simplification of eₓ, which takes I = 1/4 as given.
-/

open Real

namespace ExchangeEnergyDensityOfTheUniform

/-- For x > 0, the derivative of j₀(x)² + j₁(x)² with respect to x is −4·j₁(x)²/x. -/
theorem deriv_spherical_bessel_j0_sq_add_j1_sq (x : ℝ) (hx : 0 < x) :
    deriv (fun x ↦ (sin x / x) ^ 2 + (sin x / x ^ 2 - cos x / x) ^ 2) x = (-4) * (sin x / x ^ 2 - cos x / x) ^ 2 / x := by
  have hder : HasDerivAt (fun x ↦ (sin x / x) ^ 2 + (sin x / x ^ 2 - cos x / x) ^ 2) _ x :=
    (((hasDerivAt_id' _).sin.fun_div (hasDerivAt_id' _) (by positivity)).fun_pow 2).fun_add ((((hasDerivAt_id' _).sin.fun_div ((hasDerivAt_id' _).fun_pow 2) (by positivity)).fun_sub ((hasDerivAt_id' _).cos.fun_div (hasDerivAt_id' _) (by positivity))).fun_pow 2)
  rw [hder.deriv]
  grind

/-- For Fermi wavenumber k > 0 and density n = k³/(3π²), the expression −9πn²/(4k²) for the exchange energy per volume equals −3nk/(4π). -/
theorem exchange_energy_density_simplification (k : ℝ) (hk : 0 < k) :
    (-9) * π * (k ^ 3 / (3 * π ^ 2)) ^ 2 / (4 * k ^ 2) = (-3) * (k ^ 3 / (3 * π ^ 2)) * k / (4 * π) := by
  field_simp
  ring

end ExchangeEnergyDensityOfTheUniform
